import Mathlib

/-!
# Weak- and strong-interaction slopes of the 2s² → 2p² correlation energy

Two electrons outside a frozen 1s² core occupy hydrogenic 2s and 2p orbitals of effective charge ζ, with one-electron splitting δ > 0. The Hartree–Fock reference 2s² couples to the three 2p² determinants. Coulomb integrals scale as g = ζ hartree, and λ = g/(2δ) measures the interaction strength. In the theorems, y = λ, z = 1/λ, and k is the 2s–2p exchange integral in units of g.

The model's correlation energies E are taken as given. At second order the denominator is 2δ + cs·g, so E/g = −3k²y/(1 + cs·y), with cs ≈ 0.289 for Møller–Plesset (MP2) and cs ≈ 0.045 for Epstein–Nesbet (EN2) theory. Configuration interaction (CI) gives E/g = (ws + z − √((ws + z)² + 12k²))/2, where ws is the EN2 value of cs plus twice the exchange integral between different 2p orbitals, in units of g.
-/

open Real

namespace WeakAndStrongInteractionSlopesOf

/-- For positive k and cs, the derivative of the second-order (MP2 or EN2) correlation energy E/g with respect to y = λ at y = 0 is −3k², independent of cs. -/
theorem second_order_energy_slope_at_weak_interaction (k cs : ℝ) (hk : 0 < k) (hcs : 0 < cs) (hne : 1 + cs * 0 ≠ 0) :
    deriv (fun y ↦ (-3) * k ^ 2 * y / (1 + cs * y)) 0 = (-3) * k ^ 2 := by
  have hder : HasDerivAt (fun y ↦ (-3) * k ^ 2 * y / (1 + cs * y)) _ 0 :=
    ((hasDerivAt_id' _).const_mul ((-3) * k ^ 2)).fun_div (((hasDerivAt_id' _).const_mul cs).const_add 1) (by positivity)
  rw [hder.deriv]
  ring

/-- For positive k and ws, the derivative of the CI correlation energy E/g with respect to z = 1/λ at z = 0 is (1 − ws/√(ws² + 12k²))/2. -/
theorem ci_energy_slope_in_inverse_coupling_at_strong_interaction (k ws : ℝ) (hk : 0 < k) (hws : 0 < ws) :
    deriv (fun z ↦ (ws + z - √((ws + z) ^ 2 + 12 * k ^ 2)) / 2) 0 = (1 - ws / √(ws ^ 2 + 12 * k ^ 2)) / 2 := by
  have hder : HasDerivAt (fun z ↦ (ws + z - √((ws + z) ^ 2 + 12 * k ^ 2)) / 2) _ 0 :=
    (((hasDerivAt_id' _).const_add ws).fun_sub (((((hasDerivAt_id' _).const_add ws).fun_pow 2).add_const (12 * k ^ 2)).sqrt (by positivity))).div_const 2
  rw [hder.deriv]
  ring

end WeakAndStrongInteractionSlopesOf
